# The radial differential equation for the K-matrix of coupled open channels

A coupled-channel scattering code can step a K-matrix outward in the radius $r$ and read off the result where the interaction has become negligible. Each step evaluates the right-hand side of

$$K'=-(s+Kc)\,U\,(s+cK).$$

Here $n$ channels have wave numbers $k_i>0$, collected in the diagonal matrix $k$. The real matrix $U(r)$ is the interaction in the units of $k^2$, and the free waves, those of zero angular momentum, are the diagonal matrices $s=k^{-1/2}\sin kr$ and $c=k^{-1/2}\cos kr$. The wave matrix $F$ has one row per channel and one column per solution, and it obeys $F''=(U-k^2)F$. Its amplitudes $a$ and $b$ are defined by

$$F=sa+cb,\qquad F'=s'a+c'b,$$

and $K=ba^{-1}$ wherever $a$ is invertible.

For a finite set of open channels, the equation thus carries the K-matrix outward from a starting value without storing the wave function, as long as $a$ stays invertible along the way. If $U$ is symmetric and $K$ starts symmetric, $K$ stays symmetric, so a code may store only one triangle of it.

## From the wave matrix to the K-matrix

The slopes of the free waves are $s'=k^{1/2}\cos kr$ and $c'=-k^{1/2}\sin kr$. Hence $s''=-k^2s$, $c''=-k^2c$, and

$$cs'-sc'=\cos^2kr+\sin^2kr=1.$$

These diagonal matrices commute with each other, so the two defining equations can be solved for the amplitudes:

$$a=cF'-c'F,\qquad b=s'F-sF'.$$

Both are differentiable because $F$ and $F'$ are. In their derivatives the terms with $F'$ cancel, and so do those with $k^2$:

$$a'=c(U-k^2)F+k^2cF=cUF,$$
$$b'=-k^2sF-s(U-k^2)F=-sUF.$$

Differentiating $a^{-1}a=1$ gives $(a^{-1})'=-a^{-1}a'a^{-1}$. The product rule then yields

$$K'=b'a^{-1}-ba^{-1}a'a^{-1}=-(s+Kc)\,U\,Fa^{-1}.$$

Since $Fa^{-1}=s+cK$, this is the stated equation.

For symmetry, let $W=a^Tb-b^Ta$. With $U^T=U$,

$$W'=F^TU(cb+sa)-(a^Ts+b^Tc)UF=F^TUF-F^TUF=0.$$

Because $b=Ka$, we also have $W=a^T(K-K^T)a$. Where $a$ is invertible, $K$ is therefore symmetric exactly when $W=0$. The amplitudes stay finite where $a$ is singular, so $W$ carries the symmetry past a pole of $K$.

## The Lean file

```lean
import Mathlib

open Matrix Topology

namespace CoupledChannelKMatrix

noncomputable section

variable {n : Type*} [Fintype n] [DecidableEq n]

/-- The matrix function `A` has derivative `A'` at `r`, entry by entry. -/
def HasMatDerivAt (A : ℝ → Matrix n n ℝ) (A' : Matrix n n ℝ) (r : ℝ) : Prop :=
  ∀ i j, HasDerivAt (fun x => A x i j) (A' i j) r

/-- The free sine wave `κ^(-1/2) sin κr`. -/
def freeSin (κ r : ℝ) : ℝ := Real.sin (κ * r) / √κ

/-- The free cosine wave `κ^(-1/2) cos κr`. -/
def freeCos (κ r : ℝ) : ℝ := Real.cos (κ * r) / √κ

/-- The slope `κ^(1/2) cos κr` of the free sine wave. -/
def freeSinD (κ r : ℝ) : ℝ := √κ * Real.cos (κ * r)

/-- The slope `-κ^(1/2) sin κr` of the free cosine wave. -/
def freeCosD (κ r : ℝ) : ℝ := -√κ * Real.sin (κ * r)

/-- The diagonal matrix `s` of free sine waves. -/
def sinM (k : n → ℝ) (r : ℝ) : Matrix n n ℝ := diagonal fun i => freeSin (k i) r

/-- The diagonal matrix `c` of free cosine waves. -/
def cosM (k : n → ℝ) (r : ℝ) : Matrix n n ℝ := diagonal fun i => freeCos (k i) r

/-- The diagonal matrix `s'` of slopes of the sine waves. -/
def dsinM (k : n → ℝ) (r : ℝ) : Matrix n n ℝ := diagonal fun i => freeSinD (k i) r

/-- The diagonal matrix `c'` of slopes of the cosine waves. -/
def dcosM (k : n → ℝ) (r : ℝ) : Matrix n n ℝ := diagonal fun i => freeCosD (k i) r

/-- On `S`, `F` solves `F'' = (U - k²) F` with `G = F'`, and `F = s a + c b`,
`F' = s' a + c' b`. -/
structure CoupledSolution (k : n → ℝ) (U F G a b : ℝ → Matrix n n ℝ) (S : Set ℝ) : Prop where
  deriv_F : ∀ r ∈ S, HasMatDerivAt F (G r) r
  deriv_G : ∀ r ∈ S, HasMatDerivAt G ((U r - diagonal fun i => k i ^ 2) * F r) r
  F_eq : ∀ r ∈ S, F r = sinM k r * a r + cosM k r * b r
  G_eq : ∀ r ∈ S, G r = dsinM k r * a r + dcosM k r * b r

/-- The variable K-matrix `K = b a⁻¹`. -/
def kMatrix (a b : ℝ → Matrix n n ℝ) (r : ℝ) : Matrix n n ℝ := b r * (a r)⁻¹

/-- The free waves have the stated slopes and solve the free radial equation. -/
theorem free_waves (κ r : ℝ) :
    HasDerivAt (freeSin κ) (freeSinD κ r) r ∧ HasDerivAt (freeCos κ) (freeCosD κ r) r ∧
    HasDerivAt (freeSinD κ) (-κ ^ 2 * freeSin κ r) r ∧
    HasDerivAt (freeCosD κ) (-κ ^ 2 * freeCos κ r) r := by
  have h : HasDerivAt (fun x : ℝ => κ * x) κ r := by
    simpa using (hasDerivAt_id r).const_mul κ
  have e : κ / √κ = √κ := Real.div_sqrt
  refine ⟨(h.sin.div_const (√κ)).congr_deriv ?_, (h.cos.div_const (√κ)).congr_deriv ?_,
    (h.cos.const_mul (√κ)).congr_deriv ?_, (h.sin.const_mul (-√κ)).congr_deriv ?_⟩
  · simp only [freeSinD]
    linear_combination Real.cos (κ * r) * e
  · simp only [freeCosD]
    linear_combination -Real.sin (κ * r) * e
  · simp only [freeSin]
    linear_combination κ * Real.sin (κ * r) * e
  · simp only [freeCos]
    linear_combination κ * Real.cos (κ * r) * e

/-- For `κ > 0` the free waves and their slopes satisfy `c s' - s c' = 1`. -/
theorem free_wronskian {κ : ℝ} (hκ : 0 < κ) (r : ℝ) :
    freeCos κ r * freeSinD κ r - freeSin κ r * freeCosD κ r = 1 := by
  have h1 : √κ * (√κ)⁻¹ = 1 := mul_inv_cancel₀ (Real.sqrt_pos.2 hκ).ne'
  simp only [freeCos, freeSin, freeCosD, freeSinD, div_eq_mul_inv]
  generalize (√κ)⁻¹ = v at *
  linear_combination (Real.sin (κ * r) ^ 2 + Real.cos (κ * r) ^ 2) * h1 +
    Real.sin_sq_add_cos_sq (κ * r)

/-- A wave matrix `F` with slope `G` determines its amplitudes:
`a = c G - c' F` and `b = s' F - s G`. -/
theorem amplitudes_iff {k : n → ℝ} (hk : ∀ i, 0 < k i) (r : ℝ) (F G a b : Matrix n n ℝ) :
    (F = sinM k r * a + cosM k r * b ∧ G = dsinM k r * a + dcosM k r * b) ↔
    (a = cosM k r * G - dcosM k r * F ∧ b = dsinM k r * F - sinM k r * G) := by
  constructor <;> rintro ⟨rfl, rfl⟩ <;> constructor <;> ext i j <;>
    simp only [sinM, cosM, dsinM, dcosM, Matrix.add_apply, Matrix.sub_apply,
      Matrix.diagonal_mul]
  · linear_combination -(a i j) * free_wronskian (hk i) r
  · linear_combination -(b i j) * free_wronskian (hk i) r
  · linear_combination -(F i j) * free_wronskian (hk i) r
  · linear_combination -(G i j) * free_wronskian (hk i) r

omit [DecidableEq n] in
/-- The product rule for matrix functions. -/
theorem HasMatDerivAt.mul {A B : ℝ → Matrix n n ℝ} {A' B' : Matrix n n ℝ} {r : ℝ}
    (hA : HasMatDerivAt A A' r) (hB : HasMatDerivAt B B' r) :
    HasMatDerivAt (fun x => A x * B x) (A' * B r + A r * B') r := by
  intro i j
  simp only [Matrix.mul_apply, Matrix.add_apply, ← Finset.sum_add_distrib]
  exact HasDerivAt.fun_sum fun l _ => (hA i l).fun_mul (hB l j)

/-- The determinant of a differentiable matrix function is differentiable. -/
theorem det_differentiableAt {A : ℝ → Matrix n n ℝ} {r : ℝ}
    (h : ∀ i j, DifferentiableAt ℝ (fun x => A x i j) r) :
    DifferentiableAt ℝ (fun x => (A x).det) r := by
  simp only [Matrix.det_apply']
  refine DifferentiableAt.fun_sum fun σ _ => DifferentiableAt.const_mul ?_ _
  induction (Finset.univ : Finset n) using Finset.induction_on with
  | empty => simp
  | insert i t hi ih =>
    simp only [Finset.prod_insert hi]
    exact (h (σ i) i).fun_mul ih

/-- The derivative of the inverse matrix is `-A⁻¹ A' A⁻¹`. -/
theorem HasMatDerivAt.inv {A : ℝ → Matrix n n ℝ} {A' : Matrix n n ℝ} {r : ℝ}
    (hA : HasMatDerivAt A A' r) (hdet : (A r).det ≠ 0) :
    HasMatDerivAt (fun x => (A x)⁻¹) (-((A r)⁻¹ * A' * (A r)⁻¹)) r := by
  have hd := det_differentiableAt fun i j => (hA i j).differentiableAt
  -- Cramer's rule shows that the inverse is differentiable
  have hB : HasMatDerivAt (fun x => (A x)⁻¹)
      (Matrix.of fun i j => deriv (fun x => (A x)⁻¹ i j) r) r := by
    intro i j
    have h2 : DifferentiableAt ℝ (fun x => ((A x).updateRow j (Pi.single i 1)).det) r := by
      refine det_differentiableAt fun p q => ?_
      simp only [Matrix.updateRow_apply]
      split_ifs
      · exact differentiableAt_const _
      · exact (hA p q).differentiableAt
    have h3 : DifferentiableAt ℝ (fun x => (A x)⁻¹ i j) r := by
      simp only [Matrix.inv_def, Ring.inverse_eq_inv', Matrix.smul_apply, smul_eq_mul,
        Matrix.adjugate_apply]
      exact (hd.inv hdet).mul h2
    exact h3.hasDerivAt
  generalize (Matrix.of fun i j => deriv (fun x => (A x)⁻¹ i j) r) = B at hB
  -- differentiate A⁻¹ A = 1
  have h0 : B * A r + (A r)⁻¹ * A' = 0 := by
    ext i j
    refine (hB.mul hA i j).unique ?_
    refine (hasDerivAt_const r ((1 : Matrix n n ℝ) i j)).congr_of_eventuallyEq ?_
    filter_upwards [hd.continuousAt.eventually_ne hdet] with x hx
    rw [Matrix.nonsing_inv_mul _ (isUnit_iff_ne_zero.2 hx)]
  have h1 : B = -((A r)⁻¹ * A' * (A r)⁻¹) := by
    calc B = B * A r * (A r)⁻¹ := by
          rw [Matrix.mul_assoc, Matrix.mul_nonsing_inv _ (isUnit_iff_ne_zero.2 hdet),
            Matrix.mul_one]
      _ = _ := by rw [eq_neg_of_add_eq_zero_left h0, Matrix.neg_mul]
  exact h1 ▸ hB

/-- The amplitudes obey `a' = c U F` and `b' = -s U F`. -/
theorem amplitude_equations {k : n → ℝ} (hk : ∀ i, 0 < k i) {U F G a b : ℝ → Matrix n n ℝ}
    {S : Set ℝ} (hS : IsOpen S) (h : CoupledSolution k U F G a b S) {r : ℝ} (hr : r ∈ S) :
    HasMatDerivAt a (cosM k r * U r * F r) r ∧
    HasMatDerivAt b (-(sinM k r * U r * F r)) r := by
  have key := fun x hx => (amplitudes_iff hk x _ _ _ _).1 ⟨h.F_eq x hx, h.G_eq x hx⟩
  constructor <;> intro i j <;> obtain ⟨hs, hc, hs', hc'⟩ := free_waves (k i) r
  · have ev : (fun x => a x i j) =ᶠ[𝓝 r]
        fun x => freeCos (k i) x * G x i j - freeCosD (k i) x * F x i j := by
      filter_upwards [hS.mem_nhds hr] with x hx
      simp only [(key x hx).1, cosM, dcosM, Matrix.sub_apply, Matrix.diagonal_mul]
    refine HasDerivAt.congr_of_eventuallyEq (HasDerivAt.congr_deriv
      ((hc.fun_mul (h.deriv_G r hr i j)).fun_sub (hc'.fun_mul (h.deriv_F r hr i j))) ?_) ev
    simp only [cosM, Matrix.mul_assoc, Matrix.sub_mul, Matrix.sub_apply, Matrix.diagonal_mul]
    ring
  · have ev : (fun x => b x i j) =ᶠ[𝓝 r]
        fun x => freeSinD (k i) x * F x i j - freeSin (k i) x * G x i j := by
      filter_upwards [hS.mem_nhds hr] with x hx
      simp only [(key x hx).2, sinM, dsinM, Matrix.sub_apply, Matrix.diagonal_mul]
    refine HasDerivAt.congr_of_eventuallyEq (HasDerivAt.congr_deriv
      ((hs'.fun_mul (h.deriv_F r hr i j)).fun_sub (hs.fun_mul (h.deriv_G r hr i j))) ?_) ev
    simp only [sinM, Matrix.mul_assoc, Matrix.sub_mul, Matrix.sub_apply, Matrix.neg_apply,
      Matrix.diagonal_mul]
    ring

/-- The variable K-matrix equation `K' = -(s + K c) U (s + c K)`, at every radius where
`a` is invertible. -/
theorem kMatrix_equation {k : n → ℝ} (hk : ∀ i, 0 < k i) {U F G a b : ℝ → Matrix n n ℝ}
    {S : Set ℝ} (hS : IsOpen S) (h : CoupledSolution k U F G a b S) {r : ℝ} (hr : r ∈ S)
    (hdet : (a r).det ≠ 0) :
    HasMatDerivAt (kMatrix a b) (-((sinM k r + kMatrix a b r * cosM k r) * U r *
      (sinM k r + cosM k r * kMatrix a b r))) r := by
  obtain ⟨ha, hb⟩ := amplitude_equations hk hS h hr
  have hd := hb.mul (ha.inv hdet)
  -- the wave normalised to unit sine amplitude
  have hF : F r * (a r)⁻¹ = sinM k r + cosM k r * kMatrix a b r := by
    rw [h.F_eq r hr, Matrix.add_mul, Matrix.mul_assoc,
      Matrix.mul_nonsing_inv _ (isUnit_iff_ne_zero.2 hdet), Matrix.mul_one, Matrix.mul_assoc,
      kMatrix]
  have e : -((sinM k r + kMatrix a b r * cosM k r) * U r *
      (sinM k r + cosM k r * kMatrix a b r)) = -(sinM k r * U r * F r) * (a r)⁻¹ +
      b r * -((a r)⁻¹ * (cosM k r * U r * F r) * (a r)⁻¹) := by
    rw [← hF, kMatrix]
    generalize (a r)⁻¹ = v
    noncomm_ring
  rw [e]
  exact hd

/-- For invertible `a`, the matrix `b a⁻¹` is symmetric exactly when `aᵀ b = bᵀ a`. -/
theorem symm_iff {a b : Matrix n n ℝ} (hdet : a.det ≠ 0) :
    (b * a⁻¹)ᵀ = b * a⁻¹ ↔ aᵀ * b = bᵀ * a := by
  have h1 : a * a⁻¹ = 1 := Matrix.mul_nonsing_inv _ (isUnit_iff_ne_zero.2 hdet)
  have h2 : a⁻¹ * a = 1 := Matrix.nonsing_inv_mul _ (isUnit_iff_ne_zero.2 hdet)
  have h3 : aᵀ * (a⁻¹)ᵀ = 1 := by rw [← Matrix.transpose_mul, h2, Matrix.transpose_one]
  have h4 : (a⁻¹)ᵀ * aᵀ = 1 := by rw [← Matrix.transpose_mul, h1, Matrix.transpose_one]
  rw [Matrix.transpose_mul]
  constructor <;> intro h
  · calc aᵀ * b = aᵀ * (b * a⁻¹) * a := by
          rw [Matrix.mul_assoc, Matrix.mul_assoc b, h2, Matrix.mul_one]
      _ = bᵀ * a := by rw [← h, ← Matrix.mul_assoc aᵀ, h3, Matrix.one_mul]
  · calc (a⁻¹)ᵀ * bᵀ = (a⁻¹)ᵀ * (bᵀ * a) * a⁻¹ := by
          rw [Matrix.mul_assoc, Matrix.mul_assoc bᵀ, h1, Matrix.mul_one]
      _ = b * a⁻¹ := by rw [← h, ← Matrix.mul_assoc (a⁻¹)ᵀ, h4, Matrix.one_mul]

/-- For a symmetric potential matrix on a connected open set, a K-matrix symmetric at one radius
where `a` is invertible is symmetric at every such radius. -/
theorem kMatrix_symmetric {k : n → ℝ} (hk : ∀ i, 0 < k i) {U F G a b : ℝ → Matrix n n ℝ}
    {S : Set ℝ} (hS : IsOpen S) (hconn : IsPreconnected S)
    (h : CoupledSolution k U F G a b S) (hU : ∀ r ∈ S, (U r)ᵀ = U r)
    {r₀ r : ℝ} (hr₀ : r₀ ∈ S) (hr : r ∈ S) (h₀ : (a r₀).det ≠ 0) (h₁ : (a r).det ≠ 0)
    (hK : (kMatrix a b r₀)ᵀ = kMatrix a b r₀) : (kMatrix a b r)ᵀ = kMatrix a b r := by
  -- the matrix Wronskian aᵀ b - bᵀ a is conserved
  have hW : ∀ x ∈ S, ∀ i j,
      HasDerivAt (fun y => ((a y)ᵀ * b y) i j - ((b y)ᵀ * a y) i j) 0 x := by
    intro x hx i j
    obtain ⟨ha, hb⟩ := amplitude_equations hk hS h hx
    have hat : HasMatDerivAt (fun y => (a y)ᵀ) (cosM k x * U x * F x)ᵀ x :=
      fun p q => ha q p
    have hbt : HasMatDerivAt (fun y => (b y)ᵀ) (-(sinM k x * U x * F x))ᵀ x :=
      fun p q => hb q p
    refine ((hat.mul hb i j).fun_sub (hbt.mul ha i j)).congr_deriv ?_
    have hs : (sinM k x)ᵀ = sinM k x := Matrix.diagonal_transpose _
    have hc : (cosM k x)ᵀ = cosM k x := Matrix.diagonal_transpose _
    rw [← Matrix.sub_apply, h.F_eq x hx]
    simp only [Matrix.transpose_mul, Matrix.transpose_add, Matrix.transpose_neg, hs, hc, hU x hx]
    generalize (a x)ᵀ = p
    generalize (b x)ᵀ = q
    have e : ∀ X : Matrix n n ℝ, X = 0 → X i j = 0 := fun X hX => by
      rw [hX, Matrix.zero_apply]
    refine e _ ?_
    noncomm_ring
  have h2 := (symm_iff h₀).1 hK
  refine (symm_iff h₁).2 ?_
  ext i j
  have h3 := hS.is_const_of_deriv_eq_zero hconn
    (fun x hx => (hW x hx i j).differentiableAt.differentiableWithinAt)
    (fun x hx => (hW x hx i j).deriv) hr hr₀
  simp only [h2, sub_self] at h3
  exact sub_eq_zero.1 h3

/-- A two-channel wave matrix with one constant and one growing column. -/
def demoF (r : ℝ) : Matrix (Fin 2) (Fin 2) ℝ :=
  !![1, Real.exp (2 * r); -1, Real.exp (2 * r)]

/-- The slope of `demoF`. -/
def demoG (r : ℝ) : Matrix (Fin 2) (Fin 2) ℝ :=
  !![0, 2 * Real.exp (2 * r); 0, 2 * Real.exp (2 * r)]

/-- With `k = 1` and the constant coupling `U = !![3, 2; 2, 3]`, `demoF` is a coupled solution
on the whole line, and its amplitude `a` is invertible at `r = π/2`. -/
theorem coupledSolution_witness :
    CoupledSolution (fun _ => 1) (fun _ => !![3, 2; 2, 3]) demoF demoG
      (fun r => cosM (fun _ => 1) r * demoG r - dcosM (fun _ => 1) r * demoF r)
      (fun r => dsinM (fun _ => 1) r * demoF r - sinM (fun _ => 1) r * demoG r) Set.univ ∧
    (cosM (fun _ => 1) (Real.pi / 2) * demoG (Real.pi / 2) -
      dcosM (fun _ => 1) (Real.pi / 2) * demoF (Real.pi / 2)).det ≠ 0 := by
  have he : ∀ r : ℝ, HasDerivAt (fun x : ℝ => Real.exp (2 * x)) (2 * Real.exp (2 * r)) r := by
    intro r
    have h : HasDerivAt (fun x : ℝ => 2 * x) 2 r := by
      simpa using (hasDerivAt_id r).const_mul (2 : ℝ)
    exact h.exp.congr_deriv (by ring)
  have hk : ∀ _ : Fin 2, (0 : ℝ) < 1 := fun _ => one_pos
  refine ⟨⟨fun r _ => ?_, fun r _ => ?_, fun r _ => ?_, fun r _ => ?_⟩, ?_⟩
  · exact Fin.forall_fin_two.2 ⟨Fin.forall_fin_two.2 ⟨hasDerivAt_const r (1 : ℝ), he r⟩,
      Fin.forall_fin_two.2 ⟨hasDerivAt_const r (-1 : ℝ), he r⟩⟩
  · have hv : (!![3, 2; 2, 3] - diagonal fun _ : Fin 2 => (1 : ℝ) ^ 2) * demoF r =
        !![0, 2 * (2 * Real.exp (2 * r)); 0, 2 * (2 * Real.exp (2 * r))] := by
      ext i j
      fin_cases i <;> fin_cases j <;>
        norm_num [demoF, Matrix.mul_apply, Fin.sum_univ_two, Matrix.diagonal_apply] <;> ring
    rw [hv]
    have h2 := (he r).const_mul 2
    exact Fin.forall_fin_two.2 ⟨Fin.forall_fin_two.2 ⟨hasDerivAt_const r (0 : ℝ), h2⟩,
      Fin.forall_fin_two.2 ⟨hasDerivAt_const r (0 : ℝ), h2⟩⟩
  · exact ((amplitudes_iff hk r _ _ _ _).2 ⟨rfl, rfl⟩).1
  · exact ((amplitudes_iff hk r _ _ _ _).2 ⟨rfl, rfl⟩).2
  · -- at r = π/2 the cosine wave vanishes and a = F
    have h1 : cosM (fun _ : Fin 2 => 1) (Real.pi / 2) = 0 := by
      ext i j
      fin_cases i <;> fin_cases j <;> simp [cosM, freeCos]
    have h2 : dcosM (fun _ : Fin 2 => 1) (Real.pi / 2) = -1 := by
      ext i j
      fin_cases i <;> fin_cases j <;> simp [dcosM, freeCosD]
    rw [h1, h2, Matrix.zero_mul, Matrix.neg_mul, Matrix.one_mul, zero_sub, neg_neg, demoF,
      Matrix.det_fin_two_of]
    have := Real.exp_pos (2 * (Real.pi / 2))
    intro h
    linarith

end

end CoupledChannelKMatrix
```

```lean
#print axioms CoupledChannelKMatrix.kMatrix_equation
#print axioms CoupledChannelKMatrix.kMatrix_symmetric
```

```
'CoupledChannelKMatrix.kMatrix_equation' depends on axioms: [propext, Classical.choice, Quot.sound]
'CoupledChannelKMatrix.kMatrix_symmetric' depends on axioms: [propext, Classical.choice, Quot.sound]
```

## How the code expresses the radial problem

The finite type `n` labels the channels. `sinM`, `cosM`, `dsinM` and `dcosM` are $s$, $c$, $s'$ and $c'$, and `HasMatDerivAt` says that every matrix entry has the stated derivative. `CoupledSolution` collects the radial equation, written as a first-order system for $F$ and $G=F'$, and the two decompositions, all on a set `S` of radii.

`kMatrix_equation` assumes positive wave numbers, an open `S`, a radius `r` in `S` and a nonzero determinant of `a r`. It concludes both that `kMatrix a b` is differentiable at `r` and that its derivative is the stated expression. Differentiability of $a$ and $b$ is derived, not assumed. `kMatrix_symmetric` adds a symmetric $U$ and a connected `S`, and takes symmetry from one radius to any other at which $a$ is invertible.

## How the proof follows the algebra

`free_waves` and `free_wronskian` supply the slopes and the unit Wronskian. `amplitudes_iff` solves for $a$ and $b$ in both directions, so every pair $F,G$ has exactly one pair of amplitudes. `amplitude_equations` differentiates the solved formulas, with `ring` making the cancellations entry by entry.

`HasMatDerivAt.inv` first obtains differentiability of the inverse from Cramer's rule, using `det_differentiableAt`, and then differentiates $A^{-1}A=1$. In `kMatrix_equation`, `hF` is the identity $Fa^{-1}=s+cK$, and `noncomm_ring` rearranges the products without commuting matrices. For symmetry, `hW` proves $W'=0$, `symm_iff` translates between $W=0$ and a symmetric $K$, and `is_const_of_deriv_eq_zero` uses connectedness to make $W$ constant.

`coupledSolution_witness` shows that the hypotheses can be met, by a two-channel example with $k_1=k_2=1$ and constant coupling. It is not a physical scattering problem: the coupling never becomes negligible, and $F$ does not vanish at $r=0$. At $r=\pi/2$ one has $c=0$ and $c'=-1$, so $a=F$, with determinant $2e^{\pi}$.

## Equality near a point: `congr_of_eventuallyEq`

A derivative at $r$ depends on the function's values near $r$, so a formula known only at $r$ can't be differentiated. `HasDerivAt.congr_of_eventuallyEq` transfers a derivative between functions that agree on some neighbourhood of $r$.

The proof needs this twice. The formulas for $a$ and $b$ hold on `S`, and openness of `S` provides the neighbourhood. The identity $A^{-1}A=1$ holds where $\det A\ne0$, and continuity of the determinant keeps it nonzero near $r$. In both places `filter_upwards` turns the neighbourhood into the required local equality.

## Open channels and a given solution

All channels are open: closed channels, with $k_i^2<0$, and thresholds, with $k_i=0$, need other reference functions. A centrifugal term can be put into $U$ away from $r=0$, but $K$ is then still measured against $\sin kr$ and $\cos kr$ and is in general not the usual K-matrix of those partial waves. The radial equation must hold at every point of `S`, so a radius where $U$ jumps will generally have to be left out.

The wave matrix is given, and the theorem shows that its K-matrix satisfies the differential equation. To identify a numerical solution of that equation with this K-matrix, a code also relies on a correct starting value, uniqueness for the initial-value problem and control of the step error. At a pole of $K$ the integration breaks down, whereas the linear equations for $a$ and $b$ can be continued through it.
